import Mathlib

/-!
# A low-dissipation Carnot engine: power, efficiency, and heat in a noisy resonator and a harmonic trap

A low-dissipation Carnot engine with instantaneous adiabats loses p²/ths and q²/tcs on hot and cold strokes of durations ths, tcs. With energy unit T_hΔS (hot temperature times entropy change), ec is both Carnot efficiency and reversible work; w = √(T_c/T_h).

One working system is a noisy series circuit with inductance Lq, resistance Rq, controlled capacitance Cq and bath thermal energy kT. Its Gaussian state has moments x = ⟨charge²⟩, y = ⟨charge·flux⟩, z = ⟨flux²⟩ and determinant Dv = xz − y². The time derivatives of x, y, z, Dv, Cq are xd, yd, zd, Dd, cd; the moment equations are assumed. Qd is the incoming heat current, Sd the entropy rate over k_B, kth = Dv/(Lq·x) the internal temperature times k_B.

Without inductance the circuit is an overdamped harmonic trap with stiffness invC = 1/Cq, charge spread sg = √x and sgd = d(sg)/dt.
-/

open Real

namespace ALowDissipationCarnotEnginePower

/-- At the stroke durations ths = 2p(p + q)/ec and tcs = 2q(p + q)/ec, the net work divided by the period equals ec²/(4(p + q)²). -/
theorem power_at_optimal_durations (p q ec tcs ths : ℝ) (hp : 0 < p) (hq : 0 < q) (hec : 0 < ec)
    (etcs : tcs = 2 * q * (p + q) / ec) (eths : ths = 2 * p * (p + q) / ec) :
    (ec - p ^ 2 / ths - q ^ 2 / tcs) / (ths + tcs) = ec ^ 2 / (4 * (p + q) ^ 2) := by
  subst eths etcs
  field_simp
  ring

/-- At the stroke durations ths = 2p(p + q)/ec and tcs = 2q(p + q)/ec, the net work divided by the heat drawn from the hot bath equals ec/(2 − ec/(1 + q/p)). -/
theorem efficiency_at_optimal_durations (p q ec tcs ths : ℝ) (hp : 0 < p) (hq : 0 < q) (hec : 0 < ec) (hne : 1 - p ^ 2 / ths ≠ 0)
    (hne1 : 2 - ec / (1 + q / p) ≠ 0) (etcs : tcs = 2 * q * (p + q) / ec)
    (eths : ths = 2 * p * (p + q) / ec) :
    (ec - p ^ 2 / ths - q ^ 2 / tcs) / (1 - p ^ 2 / ths) = ec / (2 - ec / (1 + q / p)) := by
  subst eths etcs
  field_simp
  ring

/-- For equal dissipation coefficients, q/p = 1, the efficiency ec/(2 − ec/(1 + q/p)) equals 2·ec/(4 − ec). -/
theorem efficiency_for_equal_dissipation_coefficients (ec : ℝ) (hec : 0 < ec) (hne : 2 - ec / (1 + 1) ≠ 0) (hne1 : 4 - ec ≠ 0) :
    ec / (2 - ec / (1 + 1)) = 2 * ec / (4 - ec) := by
  grind

/-- With Carnot efficiency ec = 1 − w² and ratio q/p = w, the efficiency ec/(2 − ec/(1 + q/p)) equals the Curzon–Ahlborn value 1 − w. -/
theorem efficiency_reduces_to_curzon_ahlborn (w : ℝ) (hw : 0 < w) (hne : 2 - (1 - w ^ 2) / (1 + w) ≠ 0) :
    (1 - w ^ 2) / (2 - (1 - w ^ 2) / (1 + w)) = 1 - w := by
  grind

/-- By the moment equations, the heat current xd/(2Cq) + zd/(2Lq) equals (Rq/Lq)(kT − z/Lq). This is stated for y > 0. -/
theorem resonator_heat_current (y z Lq Rq Cq kT xd zd Qd : ℝ) (hy : 0 < y) (hz : 0 < z) (hLq : 0 < Lq) (hRq : 0 < Rq)
    (hCq : 0 < Cq) (hkT : 0 < kT) (exd : xd = 2 * y / Lq)
    (ezd : zd = (-2) * y / Cq - 2 * Rq * z / Lq + 2 * Rq * kT)
    (eQd : Qd = xd / (2 * Cq) + zd / (2 * Lq)) :
    Qd = Rq / Lq * (kT - z / Lq) := by
  subst eQd ezd exd
  ring

/-- By the chain rule and the moment equations, the determinant changes at the rate −2Rq·Dv/Lq + 2Rq·kT·x, in which the capacitance does not appear. This is stated for y > 0. -/
theorem covariance_determinant_rate (x y z Lq Rq Cq kT xd yd zd Dd Dv : ℝ) (hx : 0 < x) (hy : 0 < y) (hz : 0 < z)
    (hLq : 0 < Lq) (hRq : 0 < Rq) (hCq : 0 < Cq) (hkT : 0 < kT) (exd : xd = 2 * y / Lq)
    (eyd : yd = z / Lq - x / Cq - Rq * y / Lq)
    (ezd : zd = (-2) * y / Cq - 2 * Rq * z / Lq + 2 * Rq * kT)
    (eDd : Dd = deriv (fun x ↦ x * z - y ^ 2) x * xd + deriv (fun y ↦ x * z - y ^ 2) y * yd + deriv (fun z ↦ x * z - y ^ 2) z * zd)
    (eDv : Dv = x * z - y ^ 2) :
    Dd = (-2) * Rq * Dv / Lq + 2 * Rq * kT * x := by
  subst eDv eDd ezd eyd exd
  have hder1 : HasDerivAt (fun x ↦ x * z - y ^ 2) _ x :=
    ((hasDerivAt_id' _).mul_const z).sub_const (y ^ 2)
  have hder2 : HasDerivAt (fun y ↦ x * z - y ^ 2) _ y :=
    ((hasDerivAt_id' _).fun_pow 2).const_sub (x * z)
  have hder3 : HasDerivAt (fun z ↦ x * z - y ^ 2) _ z :=
    ((hasDerivAt_id' _).const_mul x).sub_const (y ^ 2)
  rw [hder1.deriv, hder2.deriv, hder3.deriv]
  ring

/-- By the moment equations, the entropy rate over k_B, Sd = Dd/(2Dv), equals (Rq/Lq)(kT − kth)/kth. This is stated for y > 0. -/
theorem entropy_rate_from_internal_temperature (x y z Lq Rq Cq kT xd yd zd Dd Dv Sd kth : ℝ) (hx : 0 < x) (hy : 0 < y) (hz : 0 < z)
    (hLq : 0 < Lq) (hRq : 0 < Rq) (hCq : 0 < Cq) (hkT : 0 < kT) (hne : 2 * Dv ≠ 0)
    (hne1 : kth ≠ 0) (exd : xd = 2 * y / Lq) (eyd : yd = z / Lq - x / Cq - Rq * y / Lq)
    (ezd : zd = (-2) * y / Cq - 2 * Rq * z / Lq + 2 * Rq * kT)
    (eDd : Dd = deriv (fun x ↦ x * z - y ^ 2) x * xd + deriv (fun y ↦ x * z - y ^ 2) y * yd + deriv (fun z ↦ x * z - y ^ 2) z * zd)
    (eDv : Dv = x * z - y ^ 2) (eSd : Sd = Dd / (2 * Dv)) (ekth : kth = Dv / (Lq * x)) :
    Sd = Rq / Lq * (kT - kth) / kth := by
  subst ekth eSd eDv eDd ezd eyd exd
  have hder1 : HasDerivAt (fun x ↦ x * z - y ^ 2) _ x :=
    ((hasDerivAt_id' _).mul_const z).sub_const (y ^ 2)
  have hder2 : HasDerivAt (fun y ↦ x * z - y ^ 2) _ y :=
    ((hasDerivAt_id' _).fun_pow 2).const_sub (x * z)
  have hder3 : HasDerivAt (fun z ↦ x * z - y ^ 2) _ z :=
    ((hasDerivAt_id' _).const_mul x).sub_const (y ^ 2)
  rw [hder1.deriv, hder2.deriv, hder3.deriv]
  field_simp
  ring

/-- The heat current equals kth·Sd minus Rq·xd²/(4x), the resistance times the squared rate of change of the charge spread √x. This is stated for y > 0. -/
theorem heat_current_from_entropy_rate_and_friction (x y z Lq Rq Cq kT xd zd Qd yd Dd Dv Sd kth : ℝ) (hx : 0 < x) (hy : 0 < y) (hz : 0 < z)
    (hLq : 0 < Lq) (hRq : 0 < Rq) (hCq : 0 < Cq) (hkT : 0 < kT) (hne : 2 * Dv ≠ 0)
    (exd : xd = 2 * y / Lq) (ezd : zd = (-2) * y / Cq - 2 * Rq * z / Lq + 2 * Rq * kT)
    (eQd : Qd = xd / (2 * Cq) + zd / (2 * Lq)) (eyd : yd = z / Lq - x / Cq - Rq * y / Lq)
    (eDd : Dd = deriv (fun x ↦ x * z - y ^ 2) x * xd + deriv (fun y ↦ x * z - y ^ 2) y * yd + deriv (fun z ↦ x * z - y ^ 2) z * zd)
    (eDv : Dv = x * z - y ^ 2) (eSd : Sd = Dd / (2 * Dv)) (ekth : kth = Dv / (Lq * x)) :
    Qd = kth * Sd - Rq * xd ^ 2 / (4 * x) := by
  subst ekth eSd eDv eDd eyd eQd ezd exd
  have hder1 : HasDerivAt (fun x ↦ x * z - y ^ 2) _ x :=
    ((hasDerivAt_id' _).mul_const z).sub_const (y ^ 2)
  have hder2 : HasDerivAt (fun y ↦ x * z - y ^ 2) _ y :=
    ((hasDerivAt_id' _).fun_pow 2).const_sub (x * z)
  have hder3 : HasDerivAt (fun z ↦ x * z - y ^ 2) _ z :=
    ((hasDerivAt_id' _).const_mul x).sub_const (y ^ 2)
  rw [hder1.deriv, hder2.deriv, hder3.deriv]
  grind

/-- For rising capacitance, insert the Gibbs values sg = √(kT·Cq), kth = kT and Sd = cd/(2Cq) into the resonator's dissipation rate Rq·sgd² + (Lq·kth/Rq)·Sd². The result is (kT/4)(Lq/Rq + Rq·Cq)(cd/Cq)². -/
theorem dissipation_rate_at_gibbs_values (Lq Rq Cq kT cd : ℝ) (hLq : 0 < Lq) (hRq : 0 < Rq) (hCq : 0 < Cq) (hkT : 0 < kT)
    (hcd : 0 < cd) :
    Rq * (deriv (fun Cq ↦ √(kT * Cq)) Cq * cd) ^ 2 + Lq * kT / Rq * (cd / (2 * Cq)) ^ 2 = kT / 4 * (Lq / Rq + Rq * Cq) * (cd / Cq) ^ 2 := by
  have hder : HasDerivAt (fun Cq ↦ √(kT * Cq)) _ Cq :=
    ((hasDerivAt_id' _).const_mul kT).sqrt (by positivity)
  rw [hder.deriv]
  field_simp
  rw [Real.sq_sqrt (by positivity)]
  ring

/-- In the expanding overdamped trap, the stiffness invC = (kT − Rq·sg·sgd)/sg² makes the variance rate (−2sg²·invC + 2kT)/Rq equal to the prescribed value 2·sg·sgd. -/
theorem trap_stiffness_gives_prescribed_variance_rate (Rq kT sg sgd invC : ℝ) (hRq : 0 < Rq) (hkT : 0 < kT) (hsg : 0 < sg) (hsgd : 0 < sgd)
    (einvC : invC = (kT - Rq * sg * sgd) / sg ^ 2) :
    ((-2) * sg ^ 2 * invC + 2 * kT) / Rq = 2 * sg * sgd := by
  subst einvC
  field_simp
  ring

/-- In the expanding overdamped trap with stiffness invC = (kT − Rq·sg·sgd)/sg², the heat current sg·sgd·invC equals the reversible part kT·sgd/sg minus the dissipation rate Rq·sgd². -/
theorem trap_heat_current (Rq kT sg sgd invC : ℝ) (hRq : 0 < Rq) (hkT : 0 < kT) (hsg : 0 < sg) (hsgd : 0 < sgd)
    (einvC : invC = (kT - Rq * sg * sgd) / sg ^ 2) :
    sg * sgd * invC = kT * sgd / sg - Rq * sgd ^ 2 := by
  subst einvC
  field_simp

end ALowDissipationCarnotEnginePower
